import Mathlib

/-!
# Flaring conductors: a conformal map and the curl of a trial current

A conductor of constant width lies symmetrically about the midplane y = 0, and its thickness varies along the axis z. Two flares are considered.

The curved flare is described by the conformal map z + iy = w − ka·sin w, with w = u + iv and ka > 0. Its coordinates are z = u − ka·sin u·cosh v and y = v − ka·cos u·sinh v.

The straight flare has half-thickness hs = p + m·z, where p is the half-thickness at z = 0 and m is the wall slope dhs/dz. Wd is the width along x, and cur is the total current toward increasing z. The trial current density has the components j_x = 0, j_z = cur/(2·hs·Wd) and j_y = cur·m·y/(2·hs²·Wd).
-/

open Real

namespace FlaringConductorsAConformalMapAnd

/-- For the curved flare, the derivative of the axial coordinate z with respect to u equals the derivative of the transverse coordinate y with respect to v. This is the first Cauchy–Riemann equation of the map. -/
theorem flare_map_dz_du_eq_dy_dv (u v ka : ℝ) (hu : 0 < u) (hv : 0 < v) (hka : 0 < ka) :
    deriv (fun u ↦ u - ka * sin u * cosh v) u = deriv (fun v ↦ v - ka * cos u * sinh v) v := by
  have hder1 : HasDerivAt (fun u ↦ u - ka * sin u * cosh v) _ u :=
    (hasDerivAt_id' _).fun_sub (((hasDerivAt_id' _).sin.const_mul ka).mul_const (cosh v))
  have hder2 : HasDerivAt (fun v ↦ v - ka * cos u * sinh v) _ v :=
    (hasDerivAt_id' _).fun_sub ((hasDerivAt_id' _).sinh.const_mul (ka * cos u))
  rw [hder1.deriv, hder2.deriv]
  ring

/-- For the curved flare, the derivative of the axial coordinate z with respect to v is the negative of the derivative of the transverse coordinate y with respect to u. This is the second Cauchy–Riemann equation of the map. -/
theorem flare_map_dz_dv_eq_neg_dy_du (u v ka : ℝ) (hu : 0 < u) (hv : 0 < v) (hka : 0 < ka) :
    deriv (fun v ↦ u - ka * sin u * cosh v) v = -deriv (fun u ↦ v - ka * cos u * sinh v) u := by
  have hder1 : HasDerivAt (fun v ↦ u - ka * sin u * cosh v) _ v :=
    ((hasDerivAt_id' _).cosh.const_mul (ka * sin u)).const_sub u
  have hder2 : HasDerivAt (fun u ↦ v - ka * cos u * sinh v) _ u :=
    (((hasDerivAt_id' _).cos.const_mul ka).mul_const (sinh v)).const_sub v
  rw [hder1.deriv, hder2.deriv]
  ring

/-- Above the midplane of the straight flare, the x-component of the curl of the trial current density, ∂j_z/∂y − ∂j_y/∂z with ∂j_z/∂y = 0, equals cur·m²·y/(hs³·Wd). -/
theorem trial_current_curl_in_straight_flare (y z p cur Wd m hs : ℝ) (hy : 0 < y) (hz : 0 < z) (hp : 0 < p) (hcur : 0 < cur)
    (hWd : 0 < Wd) (hm : 0 < m) (ehs : hs = p + m * z) :
    0 - deriv (fun z ↦ cur * m * y / (2 * (p + m * z) ^ 2 * Wd)) z = cur * m ^ 2 * y / (hs ^ 3 * Wd) := by
  subst ehs
  have hder : HasDerivAt (fun z ↦ cur * m * y / (2 * (p + m * z) ^ 2 * Wd)) _ z :=
    (hasDerivAt_const _ (cur * m * y)).fun_div ((((((hasDerivAt_id' _).const_mul m).const_add p).fun_pow 2).const_mul 2).mul_const Wd) (by positivity)
  rw [hder.deriv]
  field_simp
  ring

end FlaringConductorsAConformalMapAnd
